import Mathlib

/-!
# Nuclear recoil in a model with three electron levels and one photon mode

Nuclear recoil is modelled with three electron levels E₋<0<Eₐ<E₊ and one photon mode with coordinate X and vector potential uX at the nucleus (charge Ze, mass M; ħ=c=1). To first order in 1/M, ion and vacuum each shift by ⟨(P+ZeuX)²⟩/2M, where P is the electron momentum. Perturbation theory in the electron–photon coupling is taken as given. For e→0 at fixed Ze², level a shifts by (F₊−F₋)/2M, each F summing Coulomb, one-photon and two-photon terms.

In either sector (+ ion, − vacuum), kk is the mode frequency k, DD the gap Δ=|E±−Eₐ|, and pq and jq the momentum and current matrix elements p and j between levels a and ±. Further, g is Ze²u², ss the retardation factor s=k/(Δ+k), and dq the transverse momentum d=gj/k². All variables are assumed positive.
-/

open Real

namespace NuclearRecoilInAModelWith

/-- The perturbative expression −4gpj/(√(2k)·√(2k)·(Δ+k)) for the one-transverse-photon term 2Zeu⟨PX⟩ equals −2spd, with s = k/(Δ+k) and d = gj/k². -/
theorem one_photon_term_eq_retarded_form (kk DD pq g jq : ℝ) (hkk : 0 < kk) (hDD : 0 < DD) (hpq : 0 < pq) (hg : 0 < g)
    (hjq : 0 < jq) :
    (-4) * g * pq * jq / (√(2 * kk) * √(2 * kk) * (DD + kk)) = (-2) * (kk / (DD + kk)) * pq * (g * jq / kk ^ 2) := by
  field_simp
  rw [Real.sq_sqrt (by positivity)]
  ring

/-- The Hellmann–Feynman expression for the two-transverse-photon term, (gj)²/k times the derivative of −1/(2k(Δ+k)) with respect to k at fixed Δ, equals ½s(1+s)d², with s = k/(Δ+k) and d = gj/k². -/
theorem two_photon_term_from_frequency_derivative (kk DD g jq : ℝ) (hkk : 0 < kk) (hDD : 0 < DD) (hg : 0 < g) (hjq : 0 < jq) :
    (g * jq) ^ 2 * deriv (fun kk ↦ (-1) / (2 * kk * (DD + kk))) kk / kk = kk / (DD + kk) * (1 + kk / (DD + kk)) / 2 * (g * jq / kk ^ 2) ^ 2 := by
  have hder : HasDerivAt (fun kk ↦ (-1) / (2 * kk * (DD + kk))) _ kk :=
    (hasDerivAt_const _ (-1)).fun_div (((hasDerivAt_id' _).const_mul 2).fun_mul ((hasDerivAt_id' _).const_add DD)) (by positivity)
  rw [hder.deriv]
  field_simp
  ring

/-- The sum of the Coulomb, one-photon and two-photon terms, F = p² − 2spd + ½s(1+s)d², equals (p − sd)² + ½s(1−s)d². -/
theorem recoil_terms_complete_square (pq dq ss : ℝ) (hpq : 0 < pq) (hdq : 0 < dq) (hss : 0 < ss) :
    pq ^ 2 - 2 * ss * pq * dq + ss * (1 + ss) * dq ^ 2 / 2 = (pq - ss * dq) ^ 2 + ss * (1 - ss) * dq ^ 2 / 2 := by
  ring

end NuclearRecoilInAModelWith
